import Mathlib

/-!
# Haldane scaling of an Anderson impurity level and the Kondo scale

An impurity level with n degenerate flavours is tunnel-coupled to a flat band between −D and D (Anderson model, zero temperature, energies from the Fermi level). Removing a slice from each band edge, coupled with amplitude v, shifts the level energy ε. For infinite repulsion, dε/d ln D = −(G/π)[nD/(D+ε) − D/(D−ε)], with the hybridization width G held fixed. For |ε| ≪ D this gives Haldane's equation dε/d ln D = −(n−1)G/π. In the local-moment regime (n = 2), the dimensionless Kondo coupling gs is assumed to obey d(gs)/d ln D = −gs² + gs³/2.

The cutoff D is written Dx in the first theorem, a in the second and Dz in the third, where a is the initial cutoff. The symbol ex is ε in the first theorem and its initial value in the third. Ux is a finite on-site repulsion.
-/

open Real

namespace HaldaneScalingOfAnAndersonImpurity

/-- The bracket n·Dx/(Dx + ex) − Dx/(Dx − ex) in the flow of the level has derivative −(n + 1)/Dx with respect to the level energy ex at ex = 0. -/
theorem level_flow_bracket_slope_at_fermi_level (n Dx : ℝ) (hn : 0 < n) (hDx : 0 < Dx) (hne : Dx + 0 ≠ 0) (hne1 : Dx - 0 ≠ 0) :
    deriv (fun ex ↦ n * Dx / (Dx + ex) - Dx / (Dx - ex)) 0 = (-(n + 1)) / Dx := by
  have hder : HasDerivAt (fun ex ↦ n * Dx / (Dx + ex) - Dx / (Dx - ex)) _ 0 :=
    ((hasDerivAt_const _ (n * Dx)).fun_div ((hasDerivAt_id' _).const_add Dx) (by positivity)).fun_sub ((hasDerivAt_const _ Dx).fun_div ((hasDerivAt_id' _).const_sub Dx) (by positivity))
  rw [hder.deriv]
  field_simp
  ring

/-- For a level at the Fermi energy, cutoff a and repulsion Ux, the second-order contributions to the level shift divided by v², n/a − 1/a − (n − 1)/(a + Ux), sum to (n − 1)/a times the factor Ux/(Ux + a). The identity is written with 1 added to both sides. -/
theorem finite_repulsion_factor_in_level_shift (a Ux n : ℝ) (ha : 0 < a) (hUx : 0 < Ux) (hn : 0 < n) :
    n / a - 1 / a - (n - 1) / (a + Ux) + 1 = (n - 1) * Ux / (a * (Ux + a)) + 1 := by
  field_simp
  ring

/-- Along the solution ε = ex + ((n − 1)G/π) ln(a/Dz) of Haldane's equation, the combination ε + ((n − 1)G/π) ln(Dz/G) has zero derivative with respect to ln Dz. The identity is written with 1 added to both sides. -/
theorem invariant_level_independent_of_cutoff (a G Dz n ex : ℝ) (ha : 0 < a) (hG : 0 < G) (hDz : 0 < Dz) (hn : 0 < n) (hex : 0 < ex) :
    Dz * deriv (fun Dz ↦ ex + (n - 1) * G / π * log (a / Dz) + (n - 1) * G / π * log (Dz / G)) Dz + 1 = 1 := by
  have hder : HasDerivAt (fun Dz ↦ ex + (n - 1) * G / π * log (a / Dz) + (n - 1) * G / π * log (Dz / G)) _ Dz :=
    (((((hasDerivAt_const _ a).fun_div (hasDerivAt_id' _) (by positivity)).log (by positivity)).const_mul ((n - 1) * G / π)).const_add ex).fun_add ((((hasDerivAt_id' _).div_const G).log (by positivity)).const_mul ((n - 1) * G / π))
  rw [hder.deriv]
  field_simp
  ring

/-- One plus the derivative of (ln gs)/2 − 1/gs with respect to gs, that derivative being multiplied by the two-loop rate −gs² + gs³/2, equals gs²/4. This sum is the chain-rule expression for the derivative of the logarithm of the Kondo scale D·√gs·exp(−1/gs) with respect to ln D. -/
theorem log_kondo_scale_drift_eq_coupling_sq_div_four (gs : ℝ) (hgs : 0 < gs) :
    1 + deriv (fun gs ↦ log gs / 2 - 1 / gs) gs * ((-gs ^ 2) + gs ^ 3 / 2) = gs ^ 2 / 4 := by
  have hder : HasDerivAt (fun gs ↦ log gs / 2 - 1 / gs) _ gs :=
    (((hasDerivAt_id' _).log (by positivity)).div_const 2).fun_sub ((hasDerivAt_const _ 1).fun_div (hasDerivAt_id' _) (by positivity))
  rw [hder.deriv]
  field_simp
  ring

end HaldaneScalingOfAnAndersonImpurity
